import Mathlib

/-!
# Quadratic Hamiltonian of a lattice mode and the Lyddane–Sachs–Teller relation

A harmonic mode has angular frequency om. Written with the ladder operators a, a† of an oscillator with reference frequency om0, its Hamiltonian is A a†a + (B/2)(aa + a†a†) + A/2, where A/ħ = (om² + om0²)/(2 om0) and B/ħ = (om² − om0²)/(2 om0).

The second theorem concerns a crystal with a single undamped polar mode in the electrostatic long-wavelength limit. Here om is the transverse frequency, ei the high-frequency relative dielectric constant ε∞, and gg = g²/ε₀. The coupling constant g enters through Q̈ = −om² Q + √V g E and D = ε₀ ei E + g Q/√V, with mass-weighted coordinate Q, crystal volume V, electric field E and displacement field D. The model gives the squared longitudinal frequency om² + gg/ei (at D = 0) and the static dielectric constant ei + gg/om².
-/

open Real

namespace QuadraticHamiltonianOfALatticeMode

/-- For the coefficients A and B of the mode's Hamiltonian, (A/ħ)² − (B/ħ)² equals the square of the mode's frequency, whatever positive reference frequency is chosen. -/
theorem hamiltonian_coefficients_sq_sub_sq_eq_frequency_sq (om om0 : ℝ) (hom : 0 < om) (hom0 : 0 < om0) :
    ((om ^ 2 + om0 ^ 2) / (2 * om0)) ^ 2 - ((om ^ 2 - om0 ^ 2) / (2 * om0)) ^ 2 = om ^ 2 := by
  field_simp
  ring

/-- With the model's expressions inserted, the ratio of the squared longitudinal to the squared transverse frequency equals the ratio of the static to the high-frequency dielectric constant. -/
theorem lyddane_sachs_teller_single_mode (om gg ei : ℝ) (hom : 0 < om) (hgg : 0 < gg) (hei : 0 < ei) :
    (om ^ 2 + gg / ei) / om ^ 2 = (ei + gg / om ^ 2) / ei := by
  field_simp

end QuadraticHamiltonianOfALatticeMode
